import Mathlib

/-!
# Magnetotransport with one and two relaxation times

Carriers of charge q and effective mass m in an isotropic parabolic band respond semiclassically, and linearly in the electric field, to a uniform electric field and a constant magnetic field B along z, with qB > 0. For a single group with relaxation time τ, b = qBτ/m, and the transverse conductivity σ_xy is b/(1 + b²) times the zero-field conductivity.

Two independent groups with the same q and m have densities n1 and n2 and relaxation times t1 and t2. Their zero-field conductivities are s1 = n1q²t1/m and s2 = n2q²t2/m, and b1 = qBt1/m, b2 = qBt2/m. The elements σ_xx and σ_xy of their total conductivity tensor are gx and gy. The longitudinal resistivity is ρ_xx = gx/(gx² + gy²). The Hall factor is (n1 + n2)q times the Hall coefficient in the limit B → 0.
-/

open Real

namespace MagnetotransportWithOneAndTwoRelaxation

/-- The derivative with respect to b of σ_xy divided by the zero-field conductivity, b/(1 + b²), is (1 − b²)/(1 + b²)². -/
theorem deriv_transverse_conductivity_ratio (b : ℝ) (hb : 0 < b) :
    deriv (fun b ↦ b / (1 + b ^ 2)) b = (1 - b ^ 2) / (1 + b ^ 2) ^ 2 := by
  have hder : HasDerivAt (fun b ↦ b / (1 + b ^ 2)) _ b :=
    (hasDerivAt_id' _).fun_div (((hasDerivAt_id' _).fun_pow 2).const_add 1) (by positivity)
  rw [hder.deriv]
  ring

/-- For two groups of carriers, the longitudinal resistivity in the magnetic field minus its zero-field value 1/(s1 + s2) equals s1s2(b1 − b2)²/[(s1 + s2)((s1 + s2)² + (s1b2 + s2b1)²)]. -/
theorem two_group_magnetoresistivity_change (s1 s2 b1 b2 gx gy : ℝ) (hs1 : 0 < s1) (hs2 : 0 < s2) (hb1 : 0 < b1) (hb2 : 0 < b2)
    (egx : gx = s1 / (1 + b1 ^ 2) + s2 / (1 + b2 ^ 2))
    (egy : gy = s1 * b1 / (1 + b1 ^ 2) + s2 * b2 / (1 + b2 ^ 2)) :
    gx / (gx ^ 2 + gy ^ 2) - 1 / (s1 + s2) = s1 * s2 * (b1 - b2) ^ 2 / ((s1 + s2) * ((s1 + s2) ^ 2 + (s1 * b2 + s2 * b1) ^ 2)) := by
  subst egy egx
  field_simp
  ring

/-- For the Hall factor of two groups, written as (n1 + n2)(n1t1² + n2t2²)/(n1t1 + n2t2)², the numerator minus the denominator equals n1n2(t1 − t2)². -/
theorem hall_factor_numerator_sub_denominator (n1 n2 t1 t2 : ℝ) (hn1 : 0 < n1) (hn2 : 0 < n2) (ht1 : 0 < t1) (ht2 : 0 < t2) :
    (n1 + n2) * (n1 * t1 ^ 2 + n2 * t2 ^ 2) - (n1 * t1 + n2 * t2) ^ 2 = n1 * n2 * (t1 - t2) ^ 2 := by
  ring

end MagnetotransportWithOneAndTwoRelaxation
